import Mathlib

/-!
# Exciton self-trapping in a deformable molecular lattice

An exciton hops between neighbouring molecules of a lattice and distorts them; the distortions are classical and their kinetic energy is dropped. On one molecule, q is the harmonic coordinate, kq its stiffness, gq the force that full excitation exerts on it, and rho the probability that the exciton is there.

For a slowly varying exciton the lattice is treated as a continuum, with the lattice spacing as unit of length. On a chain, the soliton centred at the origin has an amplitude proportional to sech(k x), and Nx is the probability of finding the exciton to the left of position x.

In three dimensions, a normalised profile φ is compressed by the factor ks. Ag is the integral of |∇φ|², Bg that of |φ|⁴, Jm the magnitude of the transfer energy, and lm the relaxation energy of a single molecule. The energy of the compressed profile is counted from the free band bottom.
-/

open Real

namespace ExcitonSelfTrappingInADeformable

/-- The elastic energy of a molecule plus its coupling to the exciton equals a square centred at q = gq rho / kq, minus gq² rho² / (2 kq). -/
theorem molecule_energy_complete_square (kq gq q rho : ℝ) (hkq : 0 < kq) (hgq : 0 < gq) (hq : 0 < q) (hrho : 0 < rho) :
    kq * q ^ 2 / 2 - gq * q * rho = kq / 2 * (q - gq * rho / kq) ^ 2 - gq ^ 2 / (2 * kq) * rho ^ 2 := by
  field_simp
  ring

/-- For x > 0, the cumulative probability 1/(1 + exp(−2 k x)) of the soliton has the derivative 2 k Nx (1 − Nx) with respect to x. -/
theorem deriv_soliton_cumulative_probability (x k Nx : ℝ) (hx : 0 < x) (hk : 0 < k) (eNx : Nx = 1 / (1 + exp ((-2) * k * x))) :
    deriv (fun x ↦ 1 / (1 + exp ((-2) * k * x))) x = 2 * k * Nx * (1 - Nx) := by
  subst eNx
  have hder : HasDerivAt (fun x ↦ 1 / (1 + exp ((-2) * k * x))) _ x :=
    (hasDerivAt_const _ 1).fun_div (((hasDerivAt_id' _).const_mul ((-2) * k)).exp.const_add 1) (by positivity)
  rw [hder.deriv]
  field_simp
  ring

/-- At the compression factor ks = 2 Jm Ag / (3 lm Bg), the energy Jm Ag ks² − lm Bg ks³ of the three-dimensional profile equals Jm Ag ks² / 3. -/
theorem compressed_profile_energy_at_ks (Ag Bg Jm lm ks : ℝ) (hAg : 0 < Ag) (hBg : 0 < Bg) (hJm : 0 < Jm) (hlm : 0 < lm)
    (eks : ks = 2 * Jm * Ag / (3 * lm * Bg)) :
    Jm * Ag * ks ^ 2 - lm * Bg * ks ^ 3 = Jm * Ag * ks ^ 2 / 3 := by
  subst eks
  field_simp
  ring

end ExcitonSelfTrappingInADeformable
